import Mathlib

/-!
# Gibbs–Thomson law for a two-dimensional island in an interacting adatom gas

A circular monolayer island of radius Rs and constant, isotropic line tension gs (one symbol, not a product) lies on a terrace with area ss per adsorption site. Around it is a mean-field lattice gas of adatoms with coverage th, thermal energy kt (Boltzmann's constant times temperature) and interaction energy ws·th²/2 per site; ws < 0 means attraction. The coverage at coexistence with a straight edge is t0.

With h(θ) = θ − θ²/2, the driving force per atom for island growth is D(th) = kt·log(th/t0) + ws·[h(th) − h(t0)], where log is the natural logarithm. Forming the island at fixed chemical potential costs the grand potential ΔΩ = −π·Rs²·D/ss + 2π·Rs·gs, which is stationary in Rs when D = gs·ss/Rs. The theorems are algebraic steps that take these expressions as given.
-/

open Real

namespace GibbsThomsonLawForATwo

/-- The difference h(th) − h(t0), which multiplies ws in the driving force, equals the excess coverage th − t0 times 1 − (th + t0)/2. -/
theorem interaction_term_factorization (th t0 : ℝ) (hth : 0 < th) (ht0 : 0 < t0) :
    th - th ^ 2 / 2 - (t0 - t0 ^ 2 / 2) = (th - t0) * (1 - (th + t0) / 2) := by
  ring

/-- At full coverage, th = 1, the expression for the driving force D equals −kt·log(t0) + ws·(1 − t0)²/2. -/
theorem driving_force_at_full_coverage (t0 kt ws : ℝ) (ht0 : 0 < t0) (hkt : 0 < kt) :
    kt * log (1 / t0) + ws * (1 - 1 ^ 2 / 2 - (t0 - t0 ^ 2 / 2)) = (-kt) * log t0 + ws * (1 - t0) ^ 2 / 2 := by
  simp
  ring

/-- With the stationarity condition D = gs·ss/Rs inserted, the area and edge terms of the formation cost ΔΩ add up to π·gs·Rs. -/
theorem island_formation_cost_at_critical_radius (gs ss Rs : ℝ) (hgs : 0 < gs) (hss : 0 < ss) (hRs : 0 < Rs) :
    (-π) * Rs ^ 2 * (gs * ss / Rs) / ss + 2 * π * Rs * gs = π * gs * Rs := by
  field_simp
  ring

end GibbsThomsonLawForATwo
